import Mathlib

/-!
# Fin thickness and heat transfer in a microchannel heat sink

A heat sink has fins of thickness ts, height Hs and conductivity kss, separated by channels of width ws; r = ts/ws. The coolant has conductivity kfs, volumetric heat capacity Cv and mean speed U. Fins conduct steadily along the height z only; tips and channel floors are insulated. Fin faces have heat transfer coefficient hs = Nus·kfs/(2ws), with constant Nusselt number Nus. With coolant temperature independent of height, a fin's temperature excess over the coolant is th·cosh((Hs − z)/ls)/cosh(Hs/ls), where th is the root excess and ls = √(kss·ts/(2hs)) the decay length. For Hs ≫ ls and fixed ws, the heat transfer coefficient per base area is proportional to √r/(1 + r). The first and last theorems instead assume a uniform face heat flux q; s is the distance from the channel midplane divided by ws/2.
-/

open Real

namespace FinThicknessAndHeatTransferIn

/-- For the Poiseuille velocity (3/2)U(1 − s²) and the streamwise temperature gradient 2q/(Cv·U·ws), the convective term of the energy equation, multiplied by ws²/(4kfs), equals 3q·ws(1 − s²)/(4kfs). This contains neither Cv nor U. -/
theorem speed_and_heat_capacity_cancel_in_channel_energy_equation (s q U Cv ws kfs : ℝ) (hs : 0 < s) (hq : 0 < q) (hU : 0 < U) (hCv : 0 < Cv)
    (hws : 0 < ws) (hkfs : 0 < kfs) :
    Cv * (3 / 2) * U * (1 - s ^ 2) * (2 * q / (Cv * U * ws)) * ws ^ 2 / (4 * kfs) = 3 * q * ws * (1 - s ^ 2) / (4 * kfs) := by
  field_simp

/-- Inserting the face coefficient Nus·kfs/(2ws) for hs in the decay length √(kss·ts/(2hs)) gives √(kss·ws·ts/(Nus·kfs)). -/
theorem decay_length_in_terms_of_nusselt_number (ws ts kfs kss Nus : ℝ) (hws : 0 < ws) (hts : 0 < ts) (hkfs : 0 < kfs) (hkss : 0 < kss)
    (hNus : 0 < Nus) :
    √(kss * ts / (2 * Nus * kfs / (2 * ws))) = √(kss * ws * ts / (Nus * kfs)) := by
  field_simp

/-- The hyperbolic cosine temperature profile of the fin has zero derivative with respect to z at the tip z = Hs. -/
theorem fin_temperature_gradient_vanishes_at_tip (Hs ls th : ℝ) (hHs : 0 < Hs) (hls : 0 < ls) (hth : 0 < th) :
    deriv (fun z ↦ th * cosh ((Hs - z) / ls) / cosh (Hs / ls)) Hs = 0 := by
  have hder : HasDerivAt (fun z ↦ th * cosh ((Hs - z) / ls) / cosh (Hs / ls)) _ Hs :=
    ((((hasDerivAt_id' _).const_sub Hs).div_const ls).cosh.const_mul th).div_const (cosh (Hs / ls))
  rw [hder.deriv]
  norm_num

/-- For the hyperbolic cosine profile, the heat conducted into the root per unit channel length, −kss·ts times the temperature gradient at z = 0, equals kss·ts·th·tanh(Hs/ls)/ls. -/
theorem heat_flow_at_fin_root (ts Hs kss ls th : ℝ) (hts : 0 < ts) (hHs : 0 < Hs) (hkss : 0 < kss) (hls : 0 < ls)
    (hth : 0 < th) :
    (-kss) * ts * deriv (fun z ↦ th * cosh ((Hs - z) / ls) / cosh (Hs / ls)) 0 = kss * ts * th * tanh (Hs / ls) / ls := by
  have hder : HasDerivAt (fun z ↦ th * cosh ((Hs - z) / ls) / cosh (Hs / ls)) _ 0 :=
    ((((hasDerivAt_id' _).const_sub Hs).div_const ls).cosh.const_mul th).div_const (cosh (Hs / ls))
  rw [hder.deriv]
  simp only [Real.sinh_eq, Real.cosh_eq, Real.tanh_eq_sinh_div_cosh]
  field_simp
  ring

/-- With the decay length ls = √(kss·ts/(2hs)), the two prefactors of the root heat flow, kss·ts/ls and 2hs·ls, are equal. -/
theorem two_forms_of_fin_conductance_agree (ts kss hs : ℝ) (hts : 0 < ts) (hkss : 0 < kss) (hhs : 0 < hs) :
    kss * ts / √(kss * ts / (2 * hs)) = 2 * hs * √(kss * ts / (2 * hs)) := by
  grind

/-- For r > 0, the factor √r/(1 + r) in the tall-fin base-area coefficient has the derivative (1 − r)/(2√r(1 + r)²) with respect to r. -/
theorem derivative_of_width_ratio_factor (r : ℝ) (hr : 0 < r) :
    deriv (fun r ↦ √r / (1 + r)) r = (1 - r) / (2 * √r * (1 + r) ^ 2) := by
  have hder : HasDerivAt (fun r ↦ √r / (1 + r)) _ r :=
    ((hasDerivAt_id' _).sqrt (by positivity)).fun_div ((hasDerivAt_id' _).const_add 1) (by positivity)
  rw [hder.deriv]
  field_simp
  rw [Real.sq_sqrt (by positivity)]
  ring

/-- For r > 0, the factor √r/(1 + r) equals 1/2 minus the term (1 − √r)²/(2(1 + r)). -/
theorem width_ratio_factor_eq_half_minus_square (r : ℝ) (hr : 0 < r) :
    √r / (1 + r) = 1 / 2 - (1 - √r) ^ 2 / (2 * (1 + r)) := by
  grind

/-- At fixed channel width, the thickness factor √ts/(ws + ts) of the tall-fin base-area coefficient has a logarithm whose derivative with respect to ts, multiplied by ts, equals 1/2 − ts/(ws + ts). -/
theorem logarithmic_derivative_with_fin_thickness (ws ts : ℝ) (hws : 0 < ws) (hts : 0 < ts) :
    ts * deriv (fun ts ↦ log (√ts / (ws + ts))) ts = 1 / 2 - ts / (ws + ts) := by
  have hder : HasDerivAt (fun ts ↦ log (√ts / (ws + ts))) _ ts :=
    (((hasDerivAt_id' _).sqrt (by positivity)).fun_div ((hasDerivAt_id' _).const_add ws) (by positivity)).log (by positivity)
  rw [hder.deriv]
  field_simp
  rw [Real.sq_sqrt (by positivity)]
  ring

/-- For a uniform face flux q, take the root-to-coolant temperature difference as the mean drop along the fin, 2q·Hs²/(3·2hs·ls²), plus the wall-to-liquid drop q/hs. Dividing it by the heat flow per base area, 2q·Hs/(ws + ts), gives (ws + ts)(Hs/(3ls) + ls/Hs)/(2hs·ls). -/
theorem base_area_resistance_for_uniform_face_flux (q ws ts Hs hs ls : ℝ) (hq : 0 < q) (hws : 0 < ws) (hts : 0 < ts) (hHs : 0 < Hs)
    (hhs : 0 < hs) (hls : 0 < ls) :
    (2 * q * Hs ^ 2 / (3 * 2 * hs * ls ^ 2) + q / hs) / (2 * q * Hs / (ws + ts)) = (ws + ts) * (Hs / (3 * ls) + ls / Hs) / (2 * hs * ls) := by
  field_simp

end FinThicknessAndHeatTransferIn
